import Mathlib

/-!
# Transit time of a hole with velocity memory across a graded base

A hole crosses a graded base of width W with velocity ±vs, reversing at random. The emitter reflects holes and the collector removes them. With drift velocity A and diffusion coefficient D, et = AW/D is the potential-energy drop divided by the thermal energy, and ε = D/(vs·W). Position x, measured from the emitter, is in units of W, and times are in units of W²/D.

fp and fm are the densities of holes moving toward collector and emitter. up and um are the expectations of a later observable for these initial directions; Ut = (up + um)/2 and wt = (up − um)/2. A collector-side wall returning a fraction rr of holes imposes up = rr·um; y denotes um there. Mp is the x-derivative of the direction-averaged mean exit time. The mean transit time is g0s + ε·g1s, and c1s is the coefficient of ε in the transit-time variance.
-/

open Real

namespace TransitTimeOfAHoleWith

/-- For the sample functions given in the hypotheses, the boundary term vs·(fp·up − fm·um) equals the flux vs·(fp − fm) times Ut, plus vs times the total density fp + fm times wt. -/
theorem boundary_term_splits_for_sample_functions (x vs um up Ut fm fp wt : ℝ) (hx : 0 < x) (hvs : 0 < vs) (eum : um = sin (2 * x))
    (eup : up = x ^ 3 + 1) (eUt : Ut = (up + um) / 2) (efm : fm = 2 + cos x)
    (efp : fp = exp (-x) * (1 + x ^ 2)) (ewt : wt = (up - um) / 2) :
    vs * (fp * up - fm * um) = vs * (fp - fm) * Ut + vs * (fp + fm) * wt := by
  subst ewt efp efm eUt eup eum
  ring

/-- At a wall where um = y and up = rr·y, the half-difference wt and the average Ut satisfy vs·wt = −k·Ut, with k = vs·(1 − rr)/(1 + rr). -/
theorem partial_reflection_gives_backward_wall_condition (y vs rr : ℝ) (hy : 0 < y) (hvs : 0 < vs) (hrr : 0 < rr) :
    vs * (rr * y - y) / 2 = (-(vs * (1 - rr) / (1 + rr))) * (rr * y + y) / 2 := by
  field_simp
  ring

/-- The slope Mp = −(1 − exp(−et·x))/et satisfies dMp/dx + et·Mp = −1, the scaled equation for the mean exit time. -/
theorem mean_exit_time_slope_solves_moment_equation (x et Mp : ℝ) (hx : 0 < x) (het : 0 < et) (eMp : Mp = (-(1 - exp ((-et) * x))) / et) :
    deriv (fun x ↦ (-(1 - exp ((-et) * x))) / et) x + et * Mp = -1 := by
  subst eMp
  have hder : HasDerivAt (fun x ↦ (-(1 - exp ((-et) * x))) / et) _ x :=
    (((hasDerivAt_id' _).const_mul (-et)).exp.const_sub 1).fun_neg.div_const et
  rw [hder.deriv]
  field_simp
  ring

/-- At the collector, x = 1, minus the slope of the mean exit time equals g1s = (1 − exp(−et))/et. -/
theorem negative_mean_time_slope_at_collector_eq_g1 (et g1s : ℝ) (het : 0 < et) (eg1s : g1s = (1 - exp (-et)) / et) :
    -((-(1 - exp ((-et) * 1))) / et) = g1s := by
  subst eg1s
  ring

/-- Minus the expression −2(1 − exp(−2·et·x) − 2·et·x·exp(−et·x))/et³, the slope of the exit-time variance in the diffusion description, equals c1s at the collector, x = 1. -/
theorem negative_variance_slope_at_collector_eq_c1 (et c1s : ℝ) (het : 0 < et)
    (ec1s : c1s = 2 * (1 - exp ((-2) * et) - 2 * et * exp (-et)) / et ^ 3) :
    -((-2) * (1 - exp ((-2) * et * 1) - 2 * et * 1 * exp ((-et) * 1)) / et ^ 3) = c1s := by
  subst ec1s
  ring

/-- For ε = 1/et, where a hole moving toward the collector never reverses, the mean transit time g0s + ε·g1s equals 1/et. This is the free-flight time W/vs in units of W²/D. -/
theorem mean_transit_time_in_free_flight_case (et g0s g1s : ℝ) (het : 0 < et) (eg0s : g0s = (et - 1 + exp (-et)) / et ^ 2)
    (eg1s : g1s = (1 - exp (-et)) / et) :
    g0s + g1s / et = 1 / et := by
  subst eg1s eg0s
  field_simp
  ring

end TransitTimeOfAHoleWith
